import Mathlib

/-!
# Subthreshold swing of a floating-body silicon-on-insulator transistor

A long n-channel silicon-on-insulator transistor with a floating body operates in weak inversion. Impact ionisation with constant multiplication supplies holes, which are stored at the back interface and leave, in steady state, through the source diode of ideality sm. The depleted film has thickness tf, permittivity ef and charge density −rho; z is depth; pf and pb are the front and back potentials (taken positive). Capacitances per area are co (gate oxide), cb (film), cx (buried oxide) and cp (hole sheet, infinite unless it appears). The slope factor is sn = 1 + cb/co; vg is the gate voltage minus constant offsets; x, proportional to drain current, is the hole supply divided by the diode saturation current; fr = x/(1+x). The swing, in units of the thermal limit ln(10)·kT/q, is x·d/dx of the gate voltage in units of kT/q.
-/

open Real

namespace SubthresholdSwingOfAFloatingBody

/-- For the parabolic potential in the depleted film, the electric displacement at z = 0 is the film capacitance ef/tf times pf − pb, plus half the magnitude rho·tf of the acceptor charge per area. -/
theorem displacement_at_front_interface (tf rho ef pf pb : ℝ) (htf : 0 < tf) (hrho : 0 < rho) (hef : 0 < ef) (hpf : 0 < pf)
    (hpb : 0 < pb) :
    (-ef) * deriv (fun z ↦ pf + (pb - pf) * z / tf - rho * z * (tf - z) / (2 * ef)) 0 = ef / tf * (pf - pb) + rho * tf / 2 := by
  have hder : HasDerivAt (fun z ↦ pf + (pb - pf) * z / tf - rho * z * (tf - z) / (2 * ef)) _ 0 :=
    ((((hasDerivAt_id' _).const_mul (pb - pf)).div_const tf).const_add pf).fun_sub ((((hasDerivAt_id' _).const_mul rho).fun_mul ((hasDerivAt_id' _).const_sub tf)).div_const (2 * ef))
  rw [hder.deriv]
  field_simp
  ring

/-- For the same potential, the electric displacement at z = tf is the film capacitance ef/tf times pf − pb, minus half the magnitude rho·tf of the acceptor charge per area. -/
theorem displacement_at_back_interface (tf rho ef pf pb : ℝ) (htf : 0 < tf) (hrho : 0 < rho) (hef : 0 < ef) (hpf : 0 < pf)
    (hpb : 0 < pb) :
    (-ef) * deriv (fun z ↦ pf + (pb - pf) * z / tf - rho * z * (tf - z) / (2 * ef)) tf = ef / tf * (pf - pb) - rho * tf / 2 := by
  have hder : HasDerivAt (fun z ↦ pf + (pb - pf) * z / tf - rho * z * (tf - z) / (2 * ef)) _ tf :=
    ((((hasDerivAt_id' _).const_mul (pb - pf)).div_const tf).const_add pf).fun_sub ((((hasDerivAt_id' _).const_mul rho).fun_mul ((hasDerivAt_id' _).const_sub tf)).div_const (2 * ef))
  rw [hder.deriv]
  field_simp
  ring

/-- The front potential plus the voltage across the gate oxide equals the acceptor term rho·tf/(2·co), plus pf weighted by the slope factor 1 + cb/co, minus pb weighted by cb/co. -/
theorem gate_voltage_in_terms_of_interface_potentials (tf rho pf pb co cb : ℝ) (htf : 0 < tf) (hrho : 0 < rho) (hpf : 0 < pf) (hpb : 0 < pb)
    (hco : 0 < co) (hcb : 0 < cb) :
    pf + (cb * (pf - pb) + rho * tf / 2) / co = rho * tf / (2 * co) + (1 + cb / co) * pf - cb / co * pb := by
  ring

/-- The steady-state body voltage in units of kT/q, sm·log(1 + x), has the derivative sm·x/(1 + x) with respect to log x. -/
theorem body_voltage_derivative_in_log_current (sm x : ℝ) (hsm : 0 < sm) (hx : 0 < x) :
    x * deriv (fun x ↦ sm * log (1 + x)) x = sm * x / (1 + x) := by
  have hder : HasDerivAt (fun x ↦ sm * log (1 + x)) _ x :=
    (((hasDerivAt_id' _).const_add 1).log (by positivity)).const_mul sm
  rw [hder.deriv]
  ring

/-- For the gate voltage sn·log x − sm·(sn − 1)·log(1 + x), in units of kT/q and up to a constant, the swing is sn − sm·(sn − 1)·x/(1 + x). -/
theorem swing_at_any_current (sn sm x : ℝ) (hsn : 0 < sn) (hsm : 0 < sm) (hx : 0 < x) :
    x * deriv (fun x ↦ sn * log x - sm * (sn - 1) * log (1 + x)) x = sn - sm * (sn - 1) * x / (1 + x) := by
  have hder : HasDerivAt (fun x ↦ sn * log x - sm * (sn - 1) * log (1 + x)) _ x :=
    (((hasDerivAt_id' _).log (by positivity)).const_mul sn).fun_sub ((((hasDerivAt_id' _).const_add 1).log (by positivity)).const_mul (sm * (sn - 1)))
  rw [hder.deriv]
  field_simp

/-- The swing minus its strong-feedback value sn − sm·(sn − 1) equals sm·(sn − 1)/(1 + x). -/
theorem swing_minus_strong_feedback_value (sn sm x : ℝ) (hsn : 0 < sn) (hsm : 0 < sm) (hx : 0 < x) :
    x * deriv (fun x ↦ sn * log x - sm * (sn - 1) * log (1 + x)) x - (sn - sm * (sn - 1)) = sm * (sn - 1) / (1 + x) := by
  have hder : HasDerivAt (fun x ↦ sn * log x - sm * (sn - 1) * log (1 + x)) _ x :=
    (((hasDerivAt_id' _).log (by positivity)).const_mul sn).fun_sub ((((hasDerivAt_id' _).const_add 1).log (by positivity)).const_mul (sm * (sn - 1)))
  rw [hder.deriv]
  field_simp
  ring

/-- The swing minus the thermal limit, which is 1 in these units, factors as (sn − 1)·(1 − sm·x/(1 + x)). -/
theorem swing_minus_thermal_limit (sn sm x : ℝ) (hsn : 0 < sn) (hsm : 0 < sm) (hx : 0 < x) :
    x * deriv (fun x ↦ sn * log x - sm * (sn - 1) * log (1 + x)) x - 1 = (sn - 1) * (1 - sm * x / (1 + x)) := by
  have hder : HasDerivAt (fun x ↦ sn * log x - sm * (sn - 1) * log (1 + x)) _ x :=
    (((hasDerivAt_id' _).log (by positivity)).const_mul sn).fun_sub ((((hasDerivAt_id' _).const_add 1).log (by positivity)).const_mul (sm * (sn - 1)))
  rw [hder.deriv]
  field_simp
  ring

/-- For sm ≠ 1, the expression sm·x/(1 + x), which gives the rise of the body voltage per unit rise of the front potential, equals 1 at x = 1/(sm − 1). -/
theorem body_response_is_one_at_threshold (sm : ℝ) (hsm : 0 < sm) (hne : 1 + 1 / (sm - 1) ≠ 0) (hne1 : sm - 1 ≠ 0) :
    sm * (1 / (sm - 1)) / (1 + 1 / (sm - 1)) = 1 := by
  grind

/-- At the critical ideality factor sm = sn/(sn − 1), the swing is sn/(1 + x). -/
theorem swing_at_critical_ideality (sn x : ℝ) (hsn : 0 < sn) (hx : 0 < x) (hne : sn - 1 ≠ 0) :
    x * deriv (fun x ↦ sn * log x - sn / (sn - 1) * (sn - 1) * log (1 + x)) x = sn / (1 + x) := by
  have hder : HasDerivAt (fun x ↦ sn * log x - sn / (sn - 1) * (sn - 1) * log (1 + x)) _ x :=
    (((hasDerivAt_id' _).log (by positivity)).const_mul sn).fun_sub ((((hasDerivAt_id' _).const_add 1).log (by positivity)).const_mul (sn / (sn - 1) * (sn - 1)))
  rw [hder.deriv]
  field_simp
  ring

/-- At fixed gate voltage, with front potential (co·vg + cb·pb)/(co + cb), the stored hole charge per area given by Gauss's law (constants dropped) has the derivative cx + cb/(1 + cb/co) with respect to the back potential. -/
theorem body_capacitance_at_fixed_gate_voltage (pb vg co cb cx : ℝ) (hpb : 0 < pb) (hvg : 0 < vg) (hco : 0 < co) (hcb : 0 < cb)
    (hcx : 0 < cx) :
    deriv (fun pb ↦ cx * pb - cb * ((co * vg + cb * pb) / (co + cb) - pb)) pb = cx + cb / (1 + cb / co) := by
  have hder : HasDerivAt (fun pb ↦ cx * pb - cb * ((co * vg + cb * pb) / (co + cb) - pb)) _ pb :=
    ((hasDerivAt_id' _).const_mul cx).fun_sub ((((((hasDerivAt_id' _).const_mul cb).const_add (co * vg)).div_const (co + cb)).fun_sub (hasDerivAt_id' _)).const_mul cb)
  rw [hder.deriv]
  field_simp
  ring

/-- For a hole sheet of finite capacitance, the response (cb + sm·fr·cp)/(cb + cx + cp) of the back potential to the front potential, minus 1, equals ((sm·fr − 1)·cp − cx)/(cb + cx + cp). -/
theorem back_potential_response_minus_one (sm fr cb cx cp : ℝ) (hsm : 0 < sm) (hfr : 0 < fr) (hcb : 0 < cb) (hcx : 0 < cx)
    (hcp : 0 < cp) :
    (cb + sm * fr * cp) / (cb + cx + cp) - 1 = ((sm * fr - 1) * cp - cx) / (cb + cx + cp) := by
  field_simp
  ring

/-- For an ideal junction in strong feedback (sm·fr = 1) and a hole sheet of finite capacitance, the swing sn − (sn − 1)·(cb + cp)/(cb + cx + cp) equals the thermal limit 1 plus (sn − 1)·cx/(cb + cx + cp). -/
theorem ideal_junction_swing_with_finite_hole_capacitance (sn cb cx cp : ℝ) (hsn : 0 < sn) (hcb : 0 < cb) (hcx : 0 < cx) (hcp : 0 < cp) :
    sn - (sn - 1) * (cb + cp) / (cb + cx + cp) = 1 + (sn - 1) * cx / (cb + cx + cp) := by
  field_simp
  ring

end SubthresholdSwingOfAFloatingBody
